import Mathlib

/-!
# Acid attack on an oxide through its own salt layer

Acid from a soldering flux attacks a flat lead(II) oxide film. All the salt formed stays on the oxide as a dense layer, absent at the start, which later acid must cross. The acid concentration c in the flux is constant, diffusion through the salt is quasi-steady, and the reaction at the oxide is first order in acid and irreversible.

x is the oxide thickness removed, and z is the molar volume of salt divided by that of oxide, so the salt is z·x thick. D is the diffusion coefficient of acid in the salt, k the rate coefficient for acid concentration in the salt, and K the salt/flux partition coefficient; d = K·D and q = K·k. The acid flow per area is c/(1/q + z·x/d).

T is the time divided by the time the initial rate would need to remove the thickness d/(q·z).
-/

open Real

namespace AcidAttackOnAnOxideThrough

/-- At fixed removed thickness, the logarithmic derivative of the acid flow with respect to the salt's permeability d is r/(1 + r). Here r = q·z·x/d is the ratio of the diffusion resistance z·x/d to the reaction resistance 1/q. -/
theorem log_sensitivity_of_acid_flow_to_permeability (x q d z : ℝ) (hx : 0 < x) (hq : 0 < q) (hd : 0 < d) (hz : 0 < z) :
    d * deriv (fun d ↦ log (1 / (1 / q + z * x / d))) d = q * z * x / d / (1 + q * z * x / d) := by
  have hder : HasDerivAt (fun d ↦ log (1 / (1 / q + z * x / d))) _ d :=
    ((hasDerivAt_const _ 1).fun_div (((hasDerivAt_const _ (z * x)).fun_div (hasDerivAt_id' _) (by positivity)).const_add (1 / q)) (by positivity)).log (by positivity)
  rw [hder.deriv]
  field_simp
  ring

/-- The removed thickness u = √(1 + 2T) − 1, in units of d/(q·z), satisfies the rate law du/dT = 1/(1 + u) at every T > 0. -/
theorem removed_thickness_satisfies_rate_law (T : ℝ) (hT : 0 < T) (hne : 1 + (√(1 + 2 * T) - 1) ≠ 0) :
    deriv (fun T ↦ √(1 + 2 * T) - 1) T = 1 / (1 + (√(1 + 2 * T) - 1)) := by
  have hder : HasDerivAt (fun T ↦ √(1 + 2 * T) - 1) _ T :=
    ((((hasDerivAt_id' _).const_mul 2).const_add 1).sqrt (by positivity)).sub_const 1
  rw [hder.deriv]
  ring

end AcidAttackOnAnOxideThrough
